import Mathlib

/-!
# Error of the Euler time-step limit inferred from grating decay in polishing

A rigid wafer with a shallow sinusoidal grating of period Λ is polished for a time T in full contact with a linear elastic pad, following Preston's law. The grating amplitude decays exponentially from x (initial) to y (final). Let L = ln(x/y); log denotes the natural logarithm. A spectral simulation with forward Euler steps on a one-dimensional grid of spacing Δ has the time-step limit 4ΔT/(ΛL), proportional to 1/L.

The amplitudes are read with independent errors of equal standard deviation σ; Δ, T and Λ are exact. To first order, the limit's relative variance is σ²(1/x² + 1/y²)/L². In the second theorem, u stands for L. Substituting y = x·exp(−u) turns this variance into (σ/x)²(1 + exp(2u))/u².
-/

open Real

namespace ErrorOfTheEulerTimeStep

/-- For positive amplitudes x and y with L = ln(x/y) ≠ 0, the sum of the squared partial derivatives of 1/L with respect to x and y, multiplied by L², equals (1/x² + 1/y²)/L². This is the first-order relative variance of 1/L divided by σ². -/
theorem relative_variance_factor_of_inverse_log_amplitude_ratio (x y : ℝ) (hx : 0 < x) (hy : 0 < y) (hne : log (x / y) ≠ 0)
    (hne1 : (log (x / y)) ^ 2 ≠ 0) :
    ((deriv (fun x ↦ 1 / log (x / y)) x) ^ 2 + (deriv (fun y ↦ 1 / log (x / y)) y) ^ 2) * (log (x / y)) ^ 2 = (1 / x ^ 2 + 1 / y ^ 2) / (log (x / y)) ^ 2 := by
  have hder1 : HasDerivAt (fun x ↦ 1 / log (x / y)) _ x :=
    (hasDerivAt_const _ 1).fun_div (((hasDerivAt_id' _).div_const y).log (by positivity)) hne
  have hder2 : HasDerivAt (fun y ↦ 1 / log (x / y)) _ y :=
    (hasDerivAt_const _ 1).fun_div (((hasDerivAt_const _ x).fun_div (hasDerivAt_id' _) (by positivity)).log (by positivity)) hne
  rw [hder1.deriv, hder2.deriv]
  field_simp
  ring

/-- For a logarithmic amplitude ratio u > 0, the factor (1 + exp(2u))/u², which is the relative variance of the time-step limit in units of (σ/x)², has derivative 2((u − 1)exp(2u) − 1)/u³ with respect to u. -/
theorem deriv_relative_variance_factor_wrt_log_amplitude_ratio (u : ℝ) (hu : 0 < u) :
    deriv (fun u ↦ (1 + exp (2 * u)) / u ^ 2) u = 2 * ((u - 1) * exp (2 * u) - 1) / u ^ 3 := by
  have hder : HasDerivAt (fun u ↦ (1 + exp (2 * u)) / u ^ 2) _ u :=
    (((hasDerivAt_id' _).const_mul 2).exp.const_add 1).fun_div ((hasDerivAt_id' _).fun_pow 2) (by positivity)
  rw [hder.deriv]
  field_simp
  ring

end ErrorOfTheEulerTimeStep
